import Mathlib

/-!
# Le Chatelier's rule with unequal temperature rises at the flammability limit

Dilute fuel–air mixtures burn completely and adiabatically from the same temperature at the same constant pressure, with one constant product heat capacity cs per mole of mixture. Fuel i has lower flammability limit ai (a1, a2, a3), temperature rise di (d1, d2, d3) at that limit, and hence molar heat of combustion cs·di/ai. The blend's rise at its limit, dm, is a separate input.

For three fuels with amounts u1, u2, u3 and total us, the mole fractions are yi = ui/us. S3 = Σ yi/ai is the reciprocal of Le Chatelier's limit, Dw3 is the mean rise weighted by yi/ai, and Lbal3 is the blend's limit from the energy balance.

For two fuels, y1 = 1 − y and y2 = y; Dys = Σ yi·di, Ps = Σ yi·di/ai and Ss = Σ yi/ai. Wrongly replacing Ps by Dys·Ss gives the limit dm/(Dys·Ss).
-/

open Real

namespace LeChatelierSRuleWithUnequal

/-- For two fuels, the mole-fraction mean of temperature rise over limit, Ps, minus the product of the mean rise Dys and the mean reciprocal limit Ss equals (1 − y)·y·(d2 − d1)·(1/a2 − 1/a1). -/
theorem mean_of_product_minus_product_of_means (a1 a2 d1 d2 y Dys Ps Ss : ℝ) (ha1 : 0 < a1) (ha2 : 0 < a2) (hd1 : 0 < d1) (hd2 : 0 < d2)
    (hy : 0 < y) (eDys : Dys = (1 - y) * d1 + y * d2)
    (ePs : Ps = (1 - y) * d1 / a1 + y * d2 / a2) (eSs : Ss = (1 - y) / a1 + y / a2) :
    Ps - Dys * Ss = (1 - y) * y * (d2 - d1) * (1 / a2 - 1 / a1) := by
  subst eSs ePs eDys
  ring

/-- For three fuels, the blend's limit from the energy balance divided by Le Chatelier's limit, Lbal3·S3, equals the blend's temperature rise dm divided by the weighted mean rise Dw3. -/
theorem le_chatelier_error_factor_eq_blend_rise_over_weighted_rise (a1 a2 a3 d1 d2 d3 dm cs u1 u2 u3 us S3 Dw3 Lbal3 : ℝ) (ha1 : 0 < a1) (ha2 : 0 < a2)
    (ha3 : 0 < a3) (hd1 : 0 < d1) (hd2 : 0 < d2) (hd3 : 0 < d3) (hdm : 0 < dm) (hcs : 0 < cs)
    (hu1 : 0 < u1) (hu2 : 0 < u2) (hu3 : 0 < u3) (eus : us = u1 + u2 + u3)
    (eS3 : S3 = (u1 / a1 + u2 / a2 + u3 / a3) / us)
    (eDw3 : Dw3 = (u1 * d1 / a1 + u2 * d2 / a2 + u3 * d3 / a3) / (us * S3))
    (eLbal3 : Lbal3 = cs * dm / ((u1 * cs * d1 / a1 + u2 * cs * d2 / a2 + u3 * cs * d3 / a3) / us)) :
    Lbal3 * S3 = dm / Dw3 := by
  subst eLbal3 eDw3 eS3 eus
  field_simp

/-- For two fuels, the relative error of the wrongly averaged limit against the limit from the energy balance has zero derivative with respect to the blend's temperature rise dm. -/
theorem wrong_limit_relative_error_has_zero_derivative_in_blend_rise (a1 a2 d1 d2 dm cs y : ℝ) (ha1 : 0 < a1) (ha2 : 0 < a2) (hd1 : 0 < d1) (hd2 : 0 < d2)
    (hdm : 0 < dm) (hcs : 0 < cs) (hy : 0 < y)
    (hne : cs * dm / ((1 - y) * cs * d1 / a1 + y * cs * d2 / a2) ≠ 0)
    (hne1 : ((1 - y) * d1 + y * d2) * ((1 - y) / a1 + y / a2) ≠ 0)
    (hne2 : (1 - y) * cs * d1 / a1 + y * cs * d2 / a2 ≠ 0) :
    deriv (fun dm ↦ dm / (((1 - y) * d1 + y * d2) * ((1 - y) / a1 + y / a2)) / (cs * dm / ((1 - y) * cs * d1 / a1 + y * cs * d2 / a2)) - 1) dm = 0 := by
  have hder : HasDerivAt (fun dm ↦ dm / (((1 - y) * d1 + y * d2) * ((1 - y) / a1 + y / a2)) / (cs * dm / ((1 - y) * cs * d1 / a1 + y * cs * d2 / a2)) - 1) _ dm :=
    (((hasDerivAt_id' _).div_const (((1 - y) * d1 + y * d2) * ((1 - y) / a1 + y / a2))).fun_div (((hasDerivAt_id' _).const_mul cs).div_const ((1 - y) * cs * d1 / a1 + y * cs * d2 / a2)) hne).sub_const 1
  rw [hder.deriv]
  ring

end LeChatelierSRuleWithUnequal
